import Mathlib

/-!
# Long-wavelength STLS local-field correction of the electron gas: steps for the exchange and Debye–Hückel limits

Consider electrons in a rigid neutralizing background, in Gaussian units. Take as given that, for wave number q → 0, the Singwi–Tosi–Land–Sjölander (STLS) local-field correction is G ≈ −v·q²/(6πe²n). Here n is the density and v = 2πne²∫₀^∞ s·h(s) ds is the interaction energy per electron, with h the pair correlation function at distance s.

In the degenerate exchange limit, h = −(9/2)(j₁(x)/x)², where x = k_F·s and k_F is the Fermi wave number, so v involves the integral of j₁(x)²/x. The spherical Bessel functions are j₀(x) = sin x/x and j₁(x) = (sin x − x cos x)/x².

In the classical Debye–Hückel limit, v = −e²k_D/2 is taken as given. In the theorems, dn is n, g2 is the squared charge e², Tt is the temperature T as an energy, and kDs is the Debye wave number k_D = √(4πne²/T).
-/

open Real

namespace LongWavelengthStlsLocalFieldCorrection

/-- For x > 0, the derivative of −(j₀(x)² + j₁(x)²)/4 with respect to x is j₁(x)²/x. -/
theorem deriv_neg_quarter_j0_sq_add_j1_sq_eq_j1_sq_div (x : ℝ) (hx : 0 < x) :
    deriv (fun x ↦ (-((sin x / x) ^ 2 + ((sin x - x * cos x) / x ^ 2) ^ 2)) / 4) x = ((sin x - x * cos x) / x ^ 2) ^ 2 / x := by
  have hder : HasDerivAt (fun x ↦ (-((sin x / x) ^ 2 + ((sin x - x * cos x) / x ^ 2) ^ 2)) / 4) _ x :=
    ((((hasDerivAt_id' _).sin.fun_div (hasDerivAt_id' _) (by positivity)).fun_pow 2).fun_add ((((hasDerivAt_id' _).sin.fun_sub ((hasDerivAt_id' _).fun_mul (hasDerivAt_id' _).cos)).fun_div ((hasDerivAt_id' _).fun_pow 2) (by positivity)).fun_pow 2)).fun_neg.div_const 4
  rw [hder.deriv]
  grind

/-- For positive n, e² and T, with k_D = √(4πne²/T), the STLS coefficient of q², −v/(6πe²n), evaluated at the Debye–Hückel energy v = −e²k_D/2, equals e²/(3Tk_D). -/
theorem stls_coefficient_at_debye_huckel_energy (dn g2 Tt kDs : ℝ) (hdn : 0 < dn) (hg2 : 0 < g2) (hTt : 0 < Tt)
    (ekDs : kDs = √(4 * π * dn * g2 / Tt)) :
    g2 * kDs / 2 / (6 * π * g2 * dn) = g2 / (3 * Tt * kDs) := by
  subst ekDs
  grind

end LongWavelengthStlsLocalFieldCorrection
